import Mathlib

/-!
# Ortho-para conversion of hydrogen by atom exchange

In an ideal gas at constant volume and temperature, H atoms convert para-H₂ into ortho-H₂ and back by exchange. The rate coefficients are af for para to ortho and ab for ortho to para. The number density of H₂, both forms together, is cc, and that of the atoms is hh. The atoms are in dissociation equilibrium with the molecules and far fewer than these, so hh = √(Kc·cc), where Kc is the dissociation constant [H]²/[H₂]. Other conversion paths are left out.

The para fraction of the H₂ is xx in general, xi at time zero, xs at time ts and xeq = ab/(af + ab) at equilibrium. The net number of para molecules converted to ortho per volume and time is vrate.
-/

open Real

namespace OrthoParaConversionOfHydrogenBy

/-- The rate of change of the para fraction, written as backward minus forward exchange, equals −(af + ab)·hh times the deviation of the para fraction from its equilibrium value. -/
theorem para_fraction_rate_eq_relaxation_form (af ab hh xx xeq : ℝ) (haf : 0 < af) (hab : 0 < ab) (hhh : 0 < hh) (hxx : 0 < xx)
    (exeq : xeq = ab / (af + ab)) :
    (-af) * hh * xx + ab * hh * (1 - xx) = (-(af + ab)) * hh * (xx - xeq) := by
  subst exeq
  field_simp
  ring

/-- The para fraction that approaches equilibrium exponentially, with rate constant (af + ab)·√(Kc·cc), satisfies the rate equation for forward and backward exchange. -/
theorem exponential_relaxation_satisfies_rate_equation (af ab ts xi cc Kc xeq xs : ℝ) (haf : 0 < af) (hab : 0 < ab) (hts : 0 < ts)
    (hxi : 0 < xi) (hcc : 0 < cc) (hKc : 0 < Kc) (exeq : xeq = ab / (af + ab))
    (exs : xs = xeq + (xi - xeq) * exp ((-(af + ab)) * √(Kc * cc) * ts)) :
    deriv (fun ts ↦ ab / (af + ab) + (xi - ab / (af + ab)) * exp ((-(af + ab)) * √(Kc * cc) * ts)) ts = (-af) * √(Kc * cc) * xs + ab * √(Kc * cc) * (1 - xs) := by
  subst exs exeq
  have hder : HasDerivAt (fun ts ↦ ab / (af + ab) + (xi - ab / (af + ab)) * exp ((-(af + ab)) * √(Kc * cc) * ts)) _ ts :=
    (((hasDerivAt_id' _).const_mul ((-(af + ab)) * √(Kc * cc))).exp.const_mul (xi - ab / (af + ab))).const_add (ab / (af + ab))
  rw [hder.deriv]
  field_simp
  ring

/-- At fixed para fraction, rate coefficients and dissociation constant, the H₂ density times the derivative of the net conversion rate with respect to that density equals 3/2 of the rate. -/
theorem density_mul_deriv_conversion_rate_eq_three_halves_rate (af ab cc Kc xx vrate : ℝ) (haf : 0 < af) (hab : 0 < ab) (hcc : 0 < cc) (hKc : 0 < Kc)
    (hxx : 0 < xx)
    (evrate : vrate = af * √(Kc * cc) * xx * cc - ab * √(Kc * cc) * (1 - xx) * cc) :
    cc * deriv (fun cc ↦ af * √(Kc * cc) * xx * cc - ab * √(Kc * cc) * (1 - xx) * cc) cc = 3 / 2 * vrate := by
  subst evrate
  have hder : HasDerivAt (fun cc ↦ af * √(Kc * cc) * xx * cc - ab * √(Kc * cc) * (1 - xx) * cc) _ cc :=
    ((((((hasDerivAt_id' _).const_mul Kc).sqrt (by positivity)).const_mul af).mul_const xx).fun_mul (hasDerivAt_id' _)).fun_sub ((((((hasDerivAt_id' _).const_mul Kc).sqrt (by positivity)).const_mul ab).mul_const (1 - xx)).fun_mul (hasDerivAt_id' _))
  rw [hder.deriv]
  field_simp
  rw [Real.sq_sqrt (by positivity)]
  ring

end OrthoParaConversionOfHydrogenBy
